import Mathlib

/-!
# Displacement of a deep soft layer under a wrinkled crust

A stiff crust lies on a deep, soft layer and wrinkles sinusoidally. The layer is isotropic, linearly elastic and incompressible, and strains are small. Its top surface is displaced in proportion to cos(k x) along z, with no displacement along x.

Here x is the in-plane coordinate along which the wrinkle varies, z is the depth below the top surface of the layer, and k is the wavenumber of the wrinkle (2π divided by its wavelength). Divided by the wrinkle's amplitude, the displacement in the layer is k z exp(−k z) sin(k x) along x and (1 + k z) exp(−k z) cos(k x) along z, positive into the layer.
-/

open Real

namespace DisplacementOfADeepSoftLayer

/-- Within the deep layer, the normal strain along x is the negative of the normal strain along z. The displacement field therefore has zero divergence, as incompressibility requires at small strain. -/
theorem deep_layer_displacement_is_divergence_free (x z k : ℝ) (hx : 0 < x) (hz : 0 < z) (hk : 0 < k) :
    deriv (fun x ↦ k * z * exp ((-k) * z) * sin (k * x)) x = -deriv (fun z ↦ (1 + k * z) * exp ((-k) * z) * cos (k * x)) z := by
  have hder1 : HasDerivAt (fun x ↦ k * z * exp ((-k) * z) * sin (k * x)) _ x :=
    ((hasDerivAt_id' _).const_mul k).sin.const_mul (k * z * exp ((-k) * z))
  have hder2 : HasDerivAt (fun z ↦ (1 + k * z) * exp ((-k) * z) * cos (k * x)) _ z :=
    ((((hasDerivAt_id' _).const_mul k).const_add 1).fun_mul ((hasDerivAt_id' _).const_mul (-k)).exp).mul_const (cos (k * x))
  rw [hder1.deriv, hder2.deriv]
  ring

/-- At the top surface of the deep layer, the derivative of the x-displacement with respect to z is the negative of the derivative of the z-displacement with respect to x. The shear strain is therefore zero there. -/
theorem shear_strain_vanishes_at_top_surface (x k : ℝ) (hx : 0 < x) (hk : 0 < k) :
    deriv (fun z ↦ k * z * exp ((-k) * z) * sin (k * x)) 0 = -deriv (fun x ↦ (1 + k * 0) * exp ((-k) * 0) * cos (k * x)) x := by
  have hder1 : HasDerivAt (fun z ↦ k * z * exp ((-k) * z) * sin (k * x)) _ 0 :=
    (((hasDerivAt_id' _).const_mul k).fun_mul ((hasDerivAt_id' _).const_mul (-k)).exp).mul_const (sin (k * x))
  have hder2 : HasDerivAt (fun x ↦ (1 + k * 0) * exp ((-k) * 0) * cos (k * x)) _ x :=
    ((hasDerivAt_id' _).const_mul k).cos.const_mul ((1 + k * 0) * exp ((-k) * 0))
  rw [hder1.deriv, hder2.deriv]
  ring

end DisplacementOfADeepSoftLayer
